import Mathlib

/-!
# Derivatives of the estimated squared magnitude of an unstable saddle frequency

A carbon interstitial in silicon jumps over a saddle while the host atoms stay fixed. The minimum has three vibrational modes; the saddle has two real modes of equal frequency and one unstable mode. Rates follow harmonic transition state theory with a separable, parabolic barrier.

Angular frequencies ω are scaled to ħω/(k_B T). The scaled minimum frequencies are p1, p2 and p3. K is the quantum jump rate divided by the classical one, and v = hν/(k_B T), where ν is the prefactor of the classical rate. The squared scaled frequency of each real saddle mode is then p1 p2 p3/v.

To leading order in the scaled frequencies, with ln K as the correction, the squared scaled magnitude of the unstable frequency is estimated as 24 ln K − p1² − p2² − p3² + 2 p1 p2 p3/v.
-/

open Real

namespace DerivativesOfTheEstimatedSquaredMagnitude

/-- The derivative of the estimated squared scaled magnitude of the unstable frequency with respect to the rate ratio K, at fixed p1, p2, p3 and v, is 24/K. -/
theorem deriv_sq_unstable_magnitude_wrt_rate_ratio (p1 p2 p3 v K : ℝ) (hp1 : 0 < p1) (hp2 : 0 < p2) (hp3 : 0 < p3) (hv : 0 < v) (hK : 0 < K) :
    deriv (fun K ↦ 24 * log K - p1 ^ 2 - p2 ^ 2 - p3 ^ 2 + 2 * p1 * p2 * p3 / v) K = 24 / K := by
  have hder : HasDerivAt (fun K ↦ 24 * log K - p1 ^ 2 - p2 ^ 2 - p3 ^ 2 + 2 * p1 * p2 * p3 / v) _ K :=
    ((((((hasDerivAt_id' _).log (by positivity)).const_mul 24).sub_const (p1 ^ 2)).sub_const (p2 ^ 2)).sub_const (p3 ^ 2)).add_const (2 * p1 * p2 * p3 / v)
  rw [hder.deriv]
  ring

/-- The derivative of the estimated squared scaled magnitude of the unstable frequency with respect to the scaled prefactor v, at fixed p1, p2, p3 and K, is −2 times the squared scaled real saddle frequency, divided by v. -/
theorem deriv_sq_unstable_magnitude_wrt_scaled_prefactor (p1 p2 p3 v K : ℝ) (hp1 : 0 < p1) (hp2 : 0 < p2) (hp3 : 0 < p3) (hv : 0 < v) (hK : 0 < K) :
    deriv (fun v ↦ 24 * log K - p1 ^ 2 - p2 ^ 2 - p3 ^ 2 + 2 * p1 * p2 * p3 / v) v = (-2) * (p1 * p2 * p3 / v) / v := by
  have hder : HasDerivAt (fun v ↦ 24 * log K - p1 ^ 2 - p2 ^ 2 - p3 ^ 2 + 2 * p1 * p2 * p3 / v) _ v :=
    ((hasDerivAt_const _ (2 * p1 * p2 * p3)).fun_div (hasDerivAt_id' _) (by positivity)).const_add (24 * log K - p1 ^ 2 - p2 ^ 2 - p3 ^ 2)
  rw [hder.deriv]
  ring

/-- The derivative of the estimated squared scaled magnitude of the unstable frequency with respect to the scaled minimum frequency p1, at fixed p2, p3, v and K, is twice the difference between the squared scaled real saddle frequency divided by p1 and p1 itself. -/
theorem deriv_sq_unstable_magnitude_wrt_minimum_freq (p1 p2 p3 v K : ℝ) (hp1 : 0 < p1) (hp2 : 0 < p2) (hp3 : 0 < p3) (hv : 0 < v) (hK : 0 < K) :
    deriv (fun p1 ↦ 24 * log K - p1 ^ 2 - p2 ^ 2 - p3 ^ 2 + 2 * p1 * p2 * p3 / v) p1 = 2 * (p1 * p2 * p3 / v / p1 - p1) := by
  have hder : HasDerivAt (fun p1 ↦ 24 * log K - p1 ^ 2 - p2 ^ 2 - p3 ^ 2 + 2 * p1 * p2 * p3 / v) _ p1 :=
    (((((hasDerivAt_id' _).fun_pow 2).const_sub (24 * log K)).sub_const (p2 ^ 2)).sub_const (p3 ^ 2)).fun_add (((((hasDerivAt_id' _).const_mul 2).mul_const p2).mul_const p3).div_const v)
  rw [hder.deriv]
  field_simp
  ring

end DerivativesOfTheEstimatedSquaredMagnitude
